import Mathlib

/-!
# Fermi level and conductivity slope for grain-boundary states in silicon

Independent centres at a silicon grain boundary each hold no electron or one. With N trapped electrons per area fixed, the Fermi level is taken as μ = μ₀ − kT ln g − (π²/6)(kT)² D′(μ₀)/D(μ₀), without higher terms. D is the density of centres per area and energy, μ₀ the zero-temperature filling level, and g the ratio of state counts, occupied over empty.

In the first theorem v is μ₀, D is the linear density 1 + a·v in scaled units, a is its slope, and c = (π²/6)(kT)². The term −kT ln g, constant at fixed T, is omitted, and dN = (1 + a·v) dv.

In the second, b = 1/kT, w1 is g, m0 is μ₀, Ec is the conduction band edge, and A = (π²/6) D′(μ₀)/D(μ₀). The conductivity is σ = σ₀₀ exp(−b(Ec − μ)), with σ₀₀ and Ec constant.
-/

open Real

namespace FermiLevelAndConductivitySlopeFor

/-- For a linear density of centres, the derivative of the Fermi level with respect to the number of trapped electrons at fixed temperature is 1/D times 1 + c·a²/D², where D = 1 + a·v. -/
theorem fermi_level_response_to_trapped_electrons_linear_density (c a v : ℝ) (hc : 0 < c) (ha : 0 < a) (hv : 0 < v) :
    deriv (fun v ↦ v - c * a / (1 + a * v)) v / (1 + a * v) = 1 / (1 + a * v) * (1 - c * (0 - a ^ 2 / (1 + a * v) ^ 2)) := by
  have hder : HasDerivAt (fun v ↦ v - c * a / (1 + a * v)) _ v :=
    (hasDerivAt_id' _).fun_sub ((hasDerivAt_const _ (c * a)).fun_div (((hasDerivAt_id' _).const_mul a).const_add 1) (by positivity))
  rw [hder.deriv]
  ring

/-- The activation energy, the negative slope of ln σ against 1/kT, equals Ec − m0 − A/b². The ratio w1 does not enter it. -/
theorem activation_energy_from_conductivity_slope (w1 b Ec m0 A : ℝ) (hw1 : 0 < w1) (hb : 0 < b) (hEc : 0 < Ec) (hm0 : 0 < m0) (hA : 0 < A) :
    -deriv (fun b ↦ (-b) * (Ec - (m0 - log w1 / b - A / b ^ 2))) b = Ec - m0 - A / b ^ 2 := by
  have hder : HasDerivAt (fun b ↦ (-b) * (Ec - (m0 - log w1 / b - A / b ^ 2))) _ b :=
    (hasDerivAt_id' _).fun_neg.fun_mul (((((hasDerivAt_const _ (log w1)).fun_div (hasDerivAt_id' _) (by positivity)).const_sub m0).fun_sub ((hasDerivAt_const _ A).fun_div ((hasDerivAt_id' _).fun_pow 2) (by positivity))).const_sub Ec)
  rw [hder.deriv]
  field_simp
  ring

end FermiLevelAndConductivitySlopeFor
